import Mathlib

/-!
# Rotation eigenvalues on threefold, fourfold and sixfold crystal axes

An electron with spin 1/2 moves in a crystal with inversion and time reversal symmetry, and its wave vector lies along an n-fold rotation axis without fractional translation. A rotation by 2π/n, applied n times, gives −1, so each rotation eigenvalue u satisfies uⁿ = −1 and is a root of the polynomial xⁿ + 1. Every doublet of states carries a pair (u, u*). A pair with u ≠ u* corresponds to the real factor x² − 2x Re u + 1, and the real eigenvalue −1 to the factor x + 1. The theorems concern these polynomials for n = 3, 4 and 6. In them, x is a positive real number inserted for the polynomial's variable, not an eigenvalue itself.
-/

open Real

namespace RotationEigenvaluesOnThreefoldFourfoldAnd

/-- For positive x, the threefold-axis polynomial x³ + 1 equals the product of the factor x + 1 for the eigenvalue −1 and the factor x² − x + 1 for the pair exp(±iπ/3). -/
theorem threefold_axis_polynomial_factorization (x : ℝ) (hx : 0 < x) :
    (x + 1) * (x ^ 2 - x + 1) = x ^ 3 + 1 := by
  ring

/-- For positive x, the fourfold-axis polynomial x⁴ + 1 equals the product of two quadratic factors, one for the pair exp(±iπ/4) and one for the pair exp(±3iπ/4). -/
theorem fourfold_axis_polynomial_factorization (x : ℝ) (hx : 0 < x) :
    (x ^ 2 - √2 * x + 1) * (x ^ 2 + √2 * x + 1) = x ^ 4 + 1 := by
  grind

/-- For positive x, the sixfold-axis polynomial x⁶ + 1 equals the product of three quadratic factors, one each for the pairs ±i, exp(±iπ/6) and exp(±5iπ/6). -/
theorem sixfold_axis_polynomial_factorization (x : ℝ) (hx : 0 < x) :
    (x ^ 2 + 1) * (x ^ 2 - √3 * x + 1) * (x ^ 2 + √3 * x + 1) = x ^ 6 + 1 := by
  grind

end RotationEigenvaluesOnThreefoldFourfoldAnd
